import Mathlib

/-!
# Magnetoresistance of a tunnel junction shunted by a pinhole

A pinhole conducts in parallel with the tunnelling path of a magnetic tunnel junction. Both paths share one voltage and the pinhole leaves the tunnelling path unchanged, so their conductances add. The tunnelling conductance is q in the antiparallel state and q + d in the parallel state, so d is their difference, and the tunnelling resistances are R_AP = 1/q and R_P = 1/(q + d). The intrinsic tunnel magnetoresistance ratio is t0 = (R_AP − R_P)/R_P = d/q. The pinhole has conductance s in both states, giving the measured ratio d/(q + s). In the last theorem the pinhole is instead magnetic: its conductance is s in the antiparallel state and s(1 + u) in the parallel state, u being its own magnetoresistance ratio. The quantities q, d, s and u are positive.
-/

open Real

namespace MagnetoresistanceOfATunnelJunctionShunted

/-- The magnetoresistance ratio referred to the antiparallel resistance is d/(q + d + s) for the shunted junction. It equals its intrinsic value d/(q + d) divided by 1 + s·R_P. -/
theorem antiparallel_normalised_ratio_with_shunt (q d s : ℝ) (hq : 0 < q) (hd : 0 < d) (hs : 0 < s) :
    d / (q + d + s) = d / (q + d) / (1 + s / (q + d)) := by
  field_simp

/-- The difference between the antiparallel and parallel resistances of the shunted junction equals R_AP − R_P divided by (1 + s·R_AP)(1 + s·R_P). -/
theorem resistance_difference_with_shunt (q d s : ℝ) (hq : 0 < q) (hd : 0 < d) (hs : 0 < s) :
    1 / (q + s) - 1 / (q + d + s) = (1 / q - 1 / (q + d)) / ((1 + s / q) * (1 + s / (q + d))) := by
  field_simp
  ring

/-- At fixed tunnelling conductances, the derivative of the measured ratio d/(q + s) with respect to the shunt conductance s is −t0·R_AP/(1 + s·R_AP)². -/
theorem derivative_of_tmr_by_shunt_conductance (q d s t0 : ℝ) (hq : 0 < q) (hd : 0 < d) (hs : 0 < s) (et0 : t0 = d / q) :
    deriv (fun s ↦ d / (q + s)) s = (-t0) / (q * (1 + s / q) ^ 2) := by
  subst et0
  have hder : HasDerivAt (fun s ↦ d / (q + s)) _ s :=
    (hasDerivAt_const _ d).fun_div ((hasDerivAt_id' _).const_add q) (by positivity)
  rw [hder.deriv]
  field_simp
  ring

/-- With a magnetic pinhole of positive ratio u, the measured ratio is the mean of t0 and u, weighted with the antiparallel conductances q of the tunnelling path and s of the pinhole. -/
theorem tmr_with_magnetic_shunt_is_weighted_mean (q d s u t0 : ℝ) (hq : 0 < q) (hd : 0 < d) (hs : 0 < s) (hu : 0 < u) (et0 : t0 = d / q) :
    (q + d + s * (1 + u)) / (q + s) - 1 = (q * t0 + s * u) / (q + s) := by
  subst et0
  field_simp
  ring

end MagnetoresistanceOfATunnelJunctionShunted
